import Mathlib

/-!
# Scarf II energy levels from correct and mixed su(1,1) Casimir conventions

A particle in the Scarf II well has the dimensionless Hamiltonian −d²/dx² + (b²−m²+1/4) sech²x − 2mb sech x tanh x, with position x, asymmetry parameter b and weight m > 1/2. The su(1,1) ladder operators J₊ and J₋ shift the weight by ±1. They are built from F = tanh x and G = b sech x, whose values at x are Fx and Gx.

The premises are these. Casimir eigenvalue c corresponds to energy E = −c−1/4. Applying J± to a normalised state of weight mu gives squared norm E+(mu±1/2)². A ladder with lowest weight k has c = k(k−1), and level n has weight m = k+n.

Et = −(m−n−1/2)² is the correct energy of level n, for n < m−1/2. Ew = −(m−n+1/2)² is the wrong energy, obtained by taking c = j(j+1) while treating j as the lowest weight.
-/

open Real

namespace ScarfIiEnergyLevelsFromCorrect

/-- With j set equal to the lowest weight m − n, the expression −j(j + 1) − 1/4 equals the wrong energy Ew. -/
theorem mixed_convention_gives_wrong_energy (m n Ew : ℝ) (eEw : Ew = -(m - n + 1 / 2) ^ 2) :
    (-(m - n)) * (m - n + 1) - 1 / 4 = Ew := by
  subst eEw
  ring

/-- At the wrong ground-state energy E = −(m + 1/2)², the expression E + (m − 1/2)² for the squared norm of the lowered state equals −2m. -/
theorem wrong_ground_energy_gives_lowered_norm_sq_neg_two_m (m : ℝ) :
    (-(m - 0 + 1 / 2) ^ 2) + (m - 1 / 2) ^ 2 = (-2) * m := by
  ring

/-- For j = k − 1, the Casimir form j(j + 1) equals k(k − 1). -/
theorem casimir_forms_agree_at_j_eq_k_sub_one (k : ℝ) (hk : 0 < k) :
    (k - 1) * (k - 1 + 1) = k * (k - 1) := by
  ring

/-- For j = −k, the Casimir form j(j + 1) equals k(k − 1). -/
theorem casimir_forms_agree_at_j_eq_neg_k (k : ℝ) (hk : 0 < k) :
    (-k) * ((-k) + 1) = k * (k - 1) := by
  ring

/-- The factor (mu + 1/2)² − (k − 1/2)², by which raising from weight mu multiplies the squared norm on the ladder with lowest weight k, equals (mu + k)(mu − k + 1). -/
theorem raising_norm_factor_factorises (mu k : ℝ) (hk : 0 < k) :
    (mu + 1 / 2) ^ 2 - (k - 1 / 2) ^ 2 = (mu + k) * (mu - k + 1) := by
  ring

/-- With lowest weight k = m − n, the expression −k(k − 1) − 1/4 equals the correct energy Et. -/
theorem lowest_weight_casimir_gives_correct_energy (m n Et : ℝ) (eEt : Et = -(m - n - 1 / 2) ^ 2) :
    (-(m - n)) * (m - n - 1) - 1 / 4 = Et := by
  subst eEt
  ring

/-- With j = m − n − 1, the energy −(j + 1/2)² of the j(j + 1) convention equals the correct energy Et. -/
theorem consistent_j_convention_gives_correct_energy (m n Et : ℝ) (eEt : Et = -(m - n - 1 / 2) ^ 2) :
    -(m - n - 1 + 1 / 2) ^ 2 = Et := by
  subst eEt
  ring

/-- At the same weight m and level index n, the wrong energy minus the correct energy is −2(m − n). -/
theorem wrong_minus_correct_energy (m n Et Ew : ℝ) (eEt : Et = -(m - n - 1 / 2) ^ 2) (eEw : Ew = -(m - n + 1 / 2) ^ 2) :
    Ew - Et = (-2) * (m - n) := by
  subst eEw eEt
  ring

/-- The correct energy formula at n = 1 exceeds its value at n = 0 by 2m − 2. -/
theorem spacing_of_two_lowest_correct_levels (m : ℝ) :
    (-(m - 1 - 1 / 2) ^ 2) - (-(m - 0 - 1 / 2) ^ 2) = 2 * m - 2 := by
  ring

/-- At the same weight m, the wrong energy formula at index n + 1 equals the correct energy Et at index n. -/
theorem wrong_energy_at_next_index_eq_correct_energy (m n Et : ℝ) (eEt : Et = -(m - n - 1 / 2) ^ 2) :
    -(m - (n + 1) + 1 / 2) ^ 2 = Et := by
  subst eEt
  ring

/-- At the same index n, the correct energy formula for the well of weight m + 1 equals the wrong energy Ew for the well of weight m. -/
theorem correct_energy_at_next_weight_eq_wrong_energy (m n Ew : ℝ) (eEw : Ew = -(m - n + 1 / 2) ^ 2) :
    -(m + 1 - n - 1 / 2) ^ 2 = Ew := by
  subst eEw
  ring

end ScarfIiEnergyLevelsFromCorrect
